import Mathlib

/-!
# Oxidation of doped silicon: vacancy charge states and the Deal–Grove linear rate constant

Doped silicon oxidises by the Deal–Grove law, with zero initial oxide, time ts, thickness Xs, parabolic constant Bs and linear constant Ls = L₀ + κ[V]. Here [V] counts all vacancies, in equilibrium under Boltzmann statistics; L₀, κ and the neutral-vacancy concentration [V⁰] are doping-independent. x is the electron concentration over its intrinsic value; a, b, d are the intrinsic abundances of V⁺, V⁻, V²⁻ relative to V⁰. Zs is [V]/[V⁰], Zis its intrinsic value, vs = Zs/Zis, and js the mean number of extra electrons per vacancy. R is the doped linear constant over the intrinsic one; gs and f are the vacancy-assisted shares of the intrinsic and doped linear constants. Where q multiplies Zs or Zis, it is κ[V⁰]/L₀; alongside vs it is gs/(1 − gs), the intrinsic ratio of vacancy-assisted to vacancy-independent rate.
-/

open Real

namespace OxidationOfDopedSiliconVacancyCharge

/-- With q = κ[V⁰]/L₀, the ratio (1 + q·Zs)/(1 + q·Zis) of the doped to the intrinsic linear constant equals 1 + gs·(Zs/Zis − 1), where gs = q·Zis/(1 + q·Zis) is the vacancy-assisted share of the intrinsic rate. -/
theorem rate_ratio_eq_vacancy_charge_law (x a b d q Zis Zs : ℝ) (hx : 0 < x) (ha : 0 < a) (hb : 0 < b) (hd : 0 < d) (hq : 0 < q)
    (eZis : Zis = 1 + a + b + d) (eZs : Zs = 1 + a / x + b * x + d * x ^ 2) :
    (1 + q * Zs) / (1 + q * Zis) = 1 + q * Zis / (1 + q * Zis) * (Zs / Zis - 1) := by
  subst eZs eZis
  field_simp
  ring

/-- The logarithmic derivative d ln Zs/d ln x of the total vacancy abundance equals js, the mean number of extra electrons per vacancy, counting −1, 0, 1, 2 for V⁺, V⁰, V⁻, V²⁻. -/
theorem vacancy_log_derivative_eq_mean_extra_electrons (x a b d Zs js : ℝ) (hx : 0 < x) (ha : 0 < a) (hb : 0 < b) (hd : 0 < d)
    (eZs : Zs = 1 + a / x + b * x + d * x ^ 2)
    (ejs : js = ((-a) / x + b * x + 2 * d * x ^ 2) / Zs) :
    x * deriv (fun x ↦ 1 + a / x + b * x + d * x ^ 2) x / Zs = js := by
  subst ejs eZs
  have hder : HasDerivAt (fun x ↦ 1 + a / x + b * x + d * x ^ 2) _ x :=
    ((((hasDerivAt_const _ a).fun_div (hasDerivAt_id' _) (by positivity)).const_add 1).fun_add ((hasDerivAt_id' _).const_mul b)).fun_add (((hasDerivAt_id' _).fun_pow 2).const_mul d)
  rw [hder.deriv]
  field_simp
  ring

/-- With q the intrinsic ratio of vacancy-assisted to vacancy-independent rate and R = (1 + q·vs)/(1 + q), the derivative ∂ ln R/∂ ln q at fixed vs equals the vacancy-assisted share in doped silicon, q·vs/(1 + q·vs), minus that in intrinsic silicon, q/(1 + q). -/
theorem rate_ratio_log_derivative_eq_vacancy_share_difference (q vs : ℝ) (hq : 0 < q) (hvs : 0 < vs) :
    q * deriv (fun q ↦ log ((1 + q * vs) / (1 + q))) q = q * vs / (1 + q * vs) - q / (1 + q) := by
  have hder : HasDerivAt (fun q ↦ log ((1 + q * vs) / (1 + q))) _ q :=
    ((((hasDerivAt_id' _).mul_const vs).const_add 1).fun_div ((hasDerivAt_id' _).const_add 1) (by positivity)).log (by positivity)
  rw [hder.deriv]
  field_simp

/-- With R = 1 + gs·(vs − 1) nonzero, the doped vacancy-assisted share f = gs·vs/R minus the intrinsic share gs equals gs·(1 − gs)·(vs − 1)/R. -/
theorem vacancy_share_difference_factored (vs gs : ℝ) (hvs : 0 < vs) (hgs : 0 < gs) (hne : 1 + gs * (vs - 1) ≠ 0) :
    gs * vs / (1 + gs * (vs - 1)) - gs = gs * (1 - gs) * (vs - 1) / (1 + gs * (vs - 1)) := by
  field_simp
  ring

/-- For the Deal–Grove thickness Xs = √(Bs·ts + A²/4) − A/2 with A = Bs/Ls, the logarithmic derivative ∂ ln Xs/∂ ln Ls at fixed time and parabolic constant equals A/(A + 2·Xs). -/
theorem oxide_thickness_sensitivity_to_linear_constant (ts Ls Bs Xs : ℝ) (hts : 0 < ts) (hLs : 0 < Ls) (hBs : 0 < Bs) (hne : Xs ≠ 0)
    (hne1 : Bs / Ls + 2 * Xs ≠ 0) (eXs : Xs = √(Bs * ts + (Bs / Ls) ^ 2 / 4) - Bs / Ls / 2) :
    Ls * deriv (fun Ls ↦ √(Bs * ts + (Bs / Ls) ^ 2 / 4) - Bs / Ls / 2) Ls / Xs = Bs / Ls / (Bs / Ls + 2 * Xs) := by
  subst eXs
  have hder : HasDerivAt (fun Ls ↦ √(Bs * ts + (Bs / Ls) ^ 2 / 4) - Bs / Ls / 2) _ Ls :=
    ((((((hasDerivAt_const _ Bs).fun_div (hasDerivAt_id' _) (by positivity)).fun_pow 2).div_const 4).const_add (Bs * ts)).sqrt (by positivity)).fun_sub (((hasDerivAt_const _ Bs).fun_div (hasDerivAt_id' _) (by positivity)).div_const 2)
  rw [hder.deriv]
  grind

end OxidationOfDopedSiliconVacancyCharge
